import Mathlib

/-!
# Valley current and tangent load line of an active–passive metal

A metal with a uniform surface is fed through a constant series resistor at constant applied potential. Its current density depends only on the instantaneous electrode potential and is modelled by the N-shaped cubic i = i_m − G·x + K·x³, with G, K > 0. Here x is the electrode potential minus that at the midpoint of the falling branch, and i_m is the current density at this midpoint. The valley of the curve lies at x = √(G/(3K)).

The second theorem concerns a load line tangent to the curve at the midpoint. The linear terms then cancel, leaving Cc·dx/dt = −K·x³, where Cc is the interfacial capacitance per unit area. The symbol t is the time, q > 0 is the value of x at time zero, and slow is the value of x at time t given by the formula q/√(1 + 2Kq²t/Cc).
-/

open Real

namespace ValleyCurrentAndTangentLoadLine

/-- At the valley potential x = √(G/(3K)), the current density minus its midpoint value, −G·x + K·x³, equals −(2/3)·G·√(G/(3K)). -/
theorem valley_current_relative_to_midpoint (K G : ℝ) (hK : 0 < K) (hG : 0 < G) :
    (-G) * √(G / (3 * K)) + K * (√(G / (3 * K))) ^ 3 = (-2) * G * √(G / (3 * K)) / 3 := by
  grind

/-- The potential deviation x(t) = q/√(1 + 2Kq²t/Cc) satisfies the rate equation Cc·dx/dt = −K·x³ at every time t > 0. -/
theorem tangent_case_deviation_satisfies_rate_equation (K Cc q t slow : ℝ) (hK : 0 < K) (hCc : 0 < Cc) (hq : 0 < q) (ht : 0 < t)
    (eslow : slow = q / √(1 + 2 * K * q ^ 2 * t / Cc)) :
    Cc * deriv (fun t ↦ q / √(1 + 2 * K * q ^ 2 * t / Cc)) t = (-K) * slow ^ 3 := by
  subst eslow
  have hder : HasDerivAt (fun t ↦ q / √(1 + 2 * K * q ^ 2 * t / Cc)) _ t :=
    (hasDerivAt_const _ q).fun_div (((((hasDerivAt_id' _).const_mul (2 * K * q ^ 2)).div_const Cc).const_add 1).sqrt (by positivity)) (by positivity)
  rw [hder.deriv]
  field_simp
  ring

end ValleyCurrentAndTangentLoadLine
